import Mathlib

/-!
# Eckart streaming driven by a sound beam in a closed cylinder

A uniform sound beam (radius bs, intensity Is, frequency ns) runs along the axis of a long closed cylinder (radius Rs) of Newtonian liquid with density rs, sound speed cc, shear viscosity ms and bulk viscosity mb. With amplitude attenuation coefficient als, the force density is fs = 2·als·Is/cc inside the beam and zero outside. The flow is steady, incompressible and parallel, and is calculated neglecting beam spreading and decay. With x = bs/Rs, zero net flux requires the axial pressure gradient G = fs·x²(2−x²). The velocity along the beam, at distance s from the axis, is taken as −G(Rs²−s²)/(4ms) plus fs/(4ms) times a bracket: [bs²−s²+2bs²·log(Rs/bs)] inside the beam, [2bs²·log(Rs/s)] outside. The symbol gx denotes the geometric factor g(x) = 2·log(1/x)−1+x². The variable r is distance along the beam.
-/

open Real

namespace EckartStreamingDrivenByASound

/-- For a beam with intensity Is·exp(−2·als·r) at distance r along it, minus the derivative of the momentum flux Is·exp(−2·als·r)/cc with respect to r equals 2·als times the local intensity divided by cc. -/
theorem force_density_from_momentum_flux_decay (r als Is cc : ℝ) (hr : 0 < r) (hals : 0 < als) (hIs : 0 < Is) (hcc : 0 < cc) :
    -deriv (fun r ↦ Is * exp ((-2) * als * r) / cc) r = 2 * als * Is * exp ((-2) * als * r) / cc := by
  have hder : HasDerivAt (fun r ↦ Is * exp ((-2) * als * r) / cc) _ r :=
    (((hasDerivAt_id' _).const_mul ((-2) * als)).exp.const_mul Is).div_const cc
  rw [hder.deriv]
  ring

/-- The expressions for the velocity inside and outside the beam agree at the beam edge, at distance bs from the axis. -/
theorem velocity_continuous_at_beam_edge (bs Rs fs ms : ℝ) (hbs : 0 < bs) (hRs : 0 < Rs) (hfs : 0 < fs) (hms : 0 < ms) :
    (-(fs * (bs / Rs) ^ 2 * (2 - (bs / Rs) ^ 2))) * (Rs ^ 2 - bs ^ 2) / (4 * ms) + fs / (4 * ms) * (bs ^ 2 - bs ^ 2 + 2 * bs ^ 2 * log (Rs / bs)) = (-(fs * (bs / Rs) ^ 2 * (2 - (bs / Rs) ^ 2))) * (Rs ^ 2 - bs ^ 2) / (4 * ms) + fs / (4 * ms) * 2 * bs ^ 2 * log (Rs / bs) := by
  ring

/-- The expression for the velocity outside the beam is zero at the cylinder wall, at distance Rs from the axis. -/
theorem velocity_vanishes_at_wall (bs Rs fs ms : ℝ) (hbs : 0 < bs) (hRs : 0 < Rs) (hfs : 0 < fs) (hms : 0 < ms) :
    (-(fs * (bs / Rs) ^ 2 * (2 - (bs / Rs) ^ 2))) * (Rs ^ 2 - Rs ^ 2) / (4 * ms) + fs / (4 * ms) * 2 * bs ^ 2 * log (Rs / Rs) = 0 := by
  norm_num

/-- With force density 2·als·Is/cc, the inner velocity profile evaluated on the axis equals als·Is·bs²/(2·ms·cc) times the geometric factor 2·log(Rs/bs) − 1 + bs²/Rs². -/
theorem streaming_speed_on_axis (bs Rs ms als Is cc : ℝ) (hbs : 0 < bs) (hRs : 0 < Rs) (hms : 0 < ms) (hals : 0 < als)
    (hIs : 0 < Is) (hcc : 0 < cc) :
    (-(2 * als * Is / cc * (bs / Rs) ^ 2 * (2 - (bs / Rs) ^ 2))) * (Rs ^ 2 - 0 ^ 2) / (4 * ms) + 2 * als * Is / cc / (4 * ms) * (bs ^ 2 - 0 ^ 2 + 2 * bs ^ 2 * log (Rs / bs)) = als * Is * bs ^ 2 / (2 * ms * cc) * (2 * log (Rs / bs) - 1 + bs ^ 2 / Rs ^ 2) := by
  field_simp
  ring

/-- Inserting Stokes's attenuation coefficient 2π²·ns²·(4ms/3 + mb)/(rs·cc³) into the speed on the axis gives π·ns²·P/(rs·cc⁴)·(4/3 + mb/ms)·gx, where P = π·bs²·Is is the beam power. The viscosities appear in this expression only through their ratio mb/ms. -/
theorem axial_speed_in_terms_of_power_and_viscosity_ratio (bs ms mb Is cc ns rs x gx : ℝ) (hbs : 0 < bs) (hms : 0 < ms) (hmb : 0 < mb)
    (hIs : 0 < Is) (hcc : 0 < cc) (hns : 0 < ns) (hrs : 0 < rs) (hx : 0 < x)
    (egx : gx = 2 * log (1 / x) - 1 + x ^ 2) :
    2 * π ^ 2 * ns ^ 2 / (rs * cc ^ 3) * (4 * ms / 3 + mb) * Is * bs ^ 2 / (2 * ms * cc) * gx = π * ns ^ 2 * (π * bs ^ 2 * Is) / (rs * cc ^ 4) * (4 / 3 + mb / ms) * gx := by
  subst egx
  field_simp

/-- For x > 0, the factor g(x), which gives the dependence of the speed on the axis on beam width at fixed power, has derivative −2(1 − x²)/x with respect to x. -/
theorem derivative_of_fixed_power_speed_factor (x : ℝ) (hx : 0 < x) :
    deriv (fun x ↦ 2 * log (1 / x) - 1 + x ^ 2) x = (-2) * (1 - x ^ 2) / x := by
  have hder : HasDerivAt (fun x ↦ 2 * log (1 / x) - 1 + x ^ 2) _ x :=
    (((((hasDerivAt_const _ 1).fun_div (hasDerivAt_id' _) (by positivity)).log (by positivity)).const_mul 2).sub_const 1).fun_add ((hasDerivAt_id' _).fun_pow 2)
  rw [hder.deriv]
  field_simp
  ring

/-- For x > 0, the factor x²·g(x), which gives the dependence of the speed on the axis on beam width at fixed intensity and cylinder radius, has derivative 4x·(log(1/x) − 1 + x²) with respect to x. -/
theorem derivative_of_fixed_intensity_speed_factor (x : ℝ) (hx : 0 < x) :
    deriv (fun x ↦ x ^ 2 * (2 * log (1 / x) - 1 + x ^ 2)) x = 4 * x * (log (1 / x) - 1 + x ^ 2) := by
  have hder : HasDerivAt (fun x ↦ x ^ 2 * (2 * log (1 / x) - 1 + x ^ 2)) _ x :=
    ((hasDerivAt_id' _).fun_pow 2).fun_mul ((((((hasDerivAt_const _ 1).fun_div (hasDerivAt_id' _) (by positivity)).log (by positivity)).const_mul 2).sub_const 1).fun_add ((hasDerivAt_id' _).fun_pow 2))
  rw [hder.deriv]
  field_simp
  ring

end EckartStreamingDrivenByASound
